import Mathlib

/-!
# Ring energy of an electron gas with spin and valley degeneracy: steps toward Misawa scaling

A zero-temperature electron gas has g equally populated spin and valley components with identical isotropic parabolic dispersion. In units ħ=m=e²=1, the interaction is v(q) = 4π/q² (3D) or 2π/q (2D). The total density n is g·kF³/(6π²) or g·kF²/(4π) respectively, with kF the Fermi wave number.

In the random-phase approximation, the correlation (ring) energy per electron in d dimensions is (1/(2πn)) ∫dᵈq/(2π)ᵈ ∫₀^∞dω L(Q). Here L(Q) = ln(1+Q) − Q, Q = −vχ₀ (written Qs), and χ₀ is the free density response at imaginary frequency iω.

The reduced variables are z = q/(2kF), u = ω/(q·kF) and y = z+t, where t·kF is an electron's wave-vector component along q. The theorems are algebra and calculus steps in evaluating this energy, with all their variables assumed positive.
-/

open Real

namespace RingEnergyOfAnElectronGas

/-- For positive z, u and y, the integrand (1 − (y − z)²)·y/(y² + u²) of the three-dimensional free response equals 2z − y + (1 − z² + u²)·y/(y² + u²) − 2z·u²/(y² + u²). -/
theorem lindhard_integrand_polynomial_division (z u y : ℝ) (hz : 0 < z) (hu : 0 < u) (hy : 0 < y) :
    (1 - (y - z) ^ 2) * y / (y ^ 2 + u ^ 2) = 2 * z - y + (1 - z ^ 2 + u ^ 2) * y / (y ^ 2 + u ^ 2) - 2 * z * u ^ 2 / (y ^ 2 + u ^ 2) := by
  field_simp
  ring

/-- In three dimensions, the interaction 4π/q² at q = 2kF·z times the prefactor g·kF/(2π²) of −χ₀ equals λ/z², with the coupling parameter λ = g/(2π·kF). -/
theorem interaction_times_response_prefactor_3d (z g kF : ℝ) (hz : 0 < z) (hg : 0 < g) (hkF : 0 < kF) :
    4 * π / (2 * kF * z) ^ 2 * g * kF / (2 * π ^ 2) = g / (2 * π * kF) / z ^ 2 := by
  field_simp
  ring

/-- In three dimensions, the wave-vector measure q²·2kF/(2π²) per unit z times the frequency measure q·kF per unit u, divided by 2πn, equals 24kF²·z³/(πg). -/
theorem ring_energy_measure_in_reduced_variables_3d (z g kF : ℝ) (hz : 0 < z) (hg : 0 < g) (hkF : 0 < kF) :
    (2 * kF * z) ^ 2 * 2 * kF / (2 * π ^ 2) * (2 * kF * z * kF) / (2 * π * g * kF ^ 3 / (6 * π ^ 2)) = 24 * kF ^ 2 * z ^ 3 / (π * g) := by
  field_simp
  ring

/-- The prefactor 24kF²/(πg) of the three-dimensional ring energy equals g times 6/(π³λ²), with λ = g/(2π·kF). -/
theorem ring_energy_prefactor_in_terms_of_coupling_3d (g kF : ℝ) (hg : 0 < g) (hkF : 0 < kF) :
    24 * kF ^ 2 / (π * g) = g * 6 / (π ^ 3 * (g / (2 * π * kF)) ^ 2) := by
  field_simp
  ring

/-- For Q > 0, the derivative of L(Q) = ln(1 + Q) − Q with respect to Q is −Q/(1 + Q). -/
theorem derivative_of_ring_integrand (Qs : ℝ) (hQs : 0 < Qs) :
    deriv (fun Qs ↦ log (1 + Qs) - Qs) Qs = (-Qs) / (1 + Qs) := by
  have hder : HasDerivAt (fun Qs ↦ log (1 + Qs) - Qs) _ Qs :=
    (((hasDerivAt_id' _).const_add 1).log (by positivity)).fun_sub (hasDerivAt_id' _)
  rw [hder.deriv]
  field_simp
  ring

/-- In the two-dimensional free response −χ₀, the factor 2g/(2π)² times the factor 2kF² from the area of a strip of the Fermi disc, divided by the excitation energy scale q·kF = 2z·kF², equals g/(2π) times 1/(πz). -/
theorem free_response_prefactor_2d (z g kF : ℝ) (hz : 0 < z) (hg : 0 < g) (hkF : 0 < kF) :
    2 * g * 2 * kF ^ 2 / (2 * π) ^ 2 / (2 * z * kF ^ 2) = g / (2 * π) / (π * z) := by
  field_simp

/-- In two dimensions, the interaction 2π/q at q = 2kF·z times the prefactor g/(2π) of −χ₀ equals λ₂/z, with the coupling parameter λ₂ = g/(2kF). -/
theorem interaction_times_response_prefactor_2d (z g kF : ℝ) (hz : 0 < z) (hg : 0 < g) (hkF : 0 < kF) :
    2 * π / (2 * kF * z) * g / (2 * π) = g / (2 * kF) / z := by
  field_simp

/-- In two dimensions, the wave-vector measure q·2kF/(2π) per unit z times the frequency measure q·kF per unit u, divided by 2πn, equals 8kF²·z²/(πg). -/
theorem ring_energy_measure_in_reduced_variables_2d (z g kF : ℝ) (hz : 0 < z) (hg : 0 < g) (hkF : 0 < kF) :
    2 * kF * z * 2 * kF / (2 * π) * (2 * kF * z * kF) / (2 * π * g * kF ^ 2 / (4 * π)) = 8 * kF ^ 2 * z ^ 2 / (π * g) := by
  field_simp
  ring

/-- The prefactor 8kF²/(πg) of the two-dimensional ring energy equals g times 2/(πλ₂²), with λ₂ = g/(2kF). -/
theorem ring_energy_prefactor_in_terms_of_coupling_2d (g kF : ℝ) (hg : 0 < g) (hkF : 0 < kF) :
    8 * kF ^ 2 / (π * g) = g * 2 / (π * (g / (2 * kF)) ^ 2) := by
  field_simp
  ring

end RingEnergyOfAnElectronGas
